import Mathlib

/-!
# Laplace-space derivatives for the first-order swelling of an Edwards chain

A three-dimensional Gaussian chain r(s) of N segments of length b has a contact repulsion v, treated to first order. Its radius of gyration follows from the pair function, the unnormalised average of exp(ik·[r(n) − r(m)]) integrated over contour points m < n. In the theorems, p > 0 is the Laplace variable conjugate to N, and y = Dk² > 0, with wave number k and D = b²/6.

The following expressions are taken as given. Without repulsion, the transformed pair function is 1/(p²(p + y)). A contact closes a loop. Loops containing neither m nor n give a factor I and contribute −2vI/(p³(p + y)) when outside [m, n] and −vI/(p²(p + y)²) when inside. A loop containing one point gives the factor J = η·arctan(√y/(2√p))/√y, with η = 1/(4πD^(3/2)). A loop containing both gives K = −½ ∂J/∂p.
-/

open Real

namespace LaplaceSpaceDerivativesForTheFirst

/-- For p, y > 0, minus one half of the p-derivative of J/η = arctan(√y/(2√p))/√y equals 1/(2√p(4p + y)). This is the closed form of K/η, the factor for a loop containing both points. -/
theorem loop_factor_containing_both_points_closed_form (p y : ℝ) (hp : 0 < p) (hy : 0 < y) :
    (-deriv (fun p ↦ arctan (√y / (2 * √p)) / √y) p) / 2 = 1 / (2 * √p * (4 * p + y)) := by
  have hder : HasDerivAt (fun p ↦ arctan (√y / (2 * √p)) / √y) _ p :=
    ((hasDerivAt_const _ (√y)).fun_div (((hasDerivAt_id' _).sqrt (by positivity)).const_mul 2) (by positivity)).arctan.div_const (√y)
  rw [hder.deriv]
  grind

/-- For p, y > 0, the p-derivative of the unperturbed transformed pair function 1/(p²(p + y)) equals −2/(p³(p + y)) − 1/(p²(p + y)²). This is the summed coefficient of vI from the loops containing neither m nor n. -/
theorem deriv_ideal_pair_function_eq_loop_term_sum (p y : ℝ) (hp : 0 < p) (hy : 0 < y) :
    deriv (fun p ↦ 1 / (p ^ 2 * (p + y))) p = (-2) / (p ^ 3 * (p + y)) - 1 / (p ^ 2 * (p + y) ^ 2) := by
  have hder : HasDerivAt (fun p ↦ 1 / (p ^ 2 * (p + y))) _ p :=
    (hasDerivAt_const _ 1).fun_div (((hasDerivAt_id' _).fun_pow 2).fun_mul ((hasDerivAt_id' _).add_const y)) (by positivity)
  rw [hder.deriv]
  field_simp
  ring

end LaplaceSpaceDerivativesForTheFirst
